import Mathlib

/-!
# Effective hole mobility of a fin with unlike top and sidewalls

A p-channel fin conducts through two sidewalls of height H and a top of width W, treated as independent sheets in the same small drain field. Their uniform hole densities are pₛ and pₜ; their mobilities μₛ and μₜ are independent of size and bias. Adding the currents gives the charge-weighted effective mobility μ_eff, so f = μ_eff/μₛ = (1 + rx)/(1 + x), which the theorems take as given. Here r = μₜ/μₛ > 0, x = Wpₜ/(2Hpₛ) > 0 is the top-to-side charge ratio, and rx is the current ratio. The shape sensitivity sens is x·∂f/∂x divided by f, that is ∂ln f/∂ln x.

Under gate bias, each sheet charge is a common capacitance per area times its overdrive: u on the sides, u − Δ on top. For u > Δ > 0, x = x0(1 − d), with x0 = W/(2H) and d = Δ/u.
-/

open Real

namespace EffectiveHoleMobilityOfAFin

/-- The mobility ratio f equals 1 + (r − 1)x, its first-order form for a tall fin, plus the exact remainder −(r − 1)x²/(1 + x). -/
theorem mobility_ratio_tall_fin_form (x r f : ℝ) (hx : 0 < x) (hr : 0 < r) (ef : f = (1 + r * x) / (1 + x)) :
    f = 1 + (r - 1) * x - (r - 1) * x ^ 2 / (1 + x) := by
  subst ef
  field_simp
  ring

/-- The mobility ratio f equals r + (1 − r)/x, its first-order form for a wide fin, plus the exact remainder −(1 − r)/[x(1 + x)]. -/
theorem mobility_ratio_wide_fin_form (x r f : ℝ) (hx : 0 < x) (hr : 0 < r) (ef : f = (1 + r * x) / (1 + x)) :
    f = r + (1 - r) / x - (1 - r) / (x * (1 + x)) := by
  subst ef
  field_simp
  ring

/-- The mobility ratio f equals the top's contribution rx/(1 + x) times the factor 1 + 1/(rx), where 1/(rx) is the side-to-top current ratio. -/
theorem mobility_ratio_fast_top_form (x r f : ℝ) (hx : 0 < x) (hr : 0 < r) (ef : f = (1 + r * x) / (1 + x)) :
    f = r * x / (1 + x) * (1 + 1 / (r * x)) := by
  subst ef
  field_simp
  ring

/-- When the top and the sidewalls hold equal charge (x = 1), f = (1 + r)/2: the effective mobility is the arithmetic mean of the two mobilities. -/
theorem arithmetic_mean_at_equal_charges (r : ℝ) (hr : 0 < r) :
    (1 + r * 1) / (1 + 1) = (1 + r) / 2 := by
  ring

/-- When the top and the sidewalls carry equal current (x = 1/r), f = 2r/(1 + r): the effective mobility is the harmonic mean of the two mobilities. -/
theorem harmonic_mean_at_equal_currents (r : ℝ) (hr : 0 < r) :
    (1 + r * (1 / r)) / (1 + 1 / r) = 2 * r / (1 + r) := by
  field_simp
  ring

/-- The shape sensitivity, x times the derivative of ln f with respect to x, equals (r − 1)/(1 + r + rx + 1/x). -/
theorem shape_sensitivity_closed_form (x r sens : ℝ) (hx : 0 < x) (hr : 0 < r)
    (esens : sens = x * deriv (fun x ↦ log ((1 + r * x) / (1 + x))) x) :
    sens = (r - 1) / (1 + r + r * x + 1 / x) := by
  subst esens
  have hder : HasDerivAt (fun x ↦ log ((1 + r * x) / (1 + x))) _ x :=
    ((((hasDerivAt_id' _).const_mul r).const_add 1).fun_div ((hasDerivAt_id' _).const_add 1) (by positivity)).log (by positivity)
  rw [hder.deriv]
  field_simp
  ring

/-- At the charge ratio x = 1/√r, f = √r: the effective mobility is the geometric mean of the two mobilities. -/
theorem geometric_mean_at_charge_ratio_inv_sqrt_r (r : ℝ) (hr : 0 < r) :
    (1 + r * (1 / √r)) / (1 + 1 / √r) = √r := by
  grind

/-- At the charge ratio x = 1/√r, the shape sensitivity equals (√r − 1)/(√r + 1). -/
theorem shape_sensitivity_at_geometric_mean (r : ℝ) (hr : 0 < r) :
    1 / √r * deriv (fun x ↦ log ((1 + r * x) / (1 + x))) (1 / √r) = (√r - 1) / (√r + 1) := by
  have hder : HasDerivAt (fun x ↦ log ((1 + r * x) / (1 + x))) _ (1 / √r) :=
    ((((hasDerivAt_id' _).const_mul r).const_add 1).fun_div ((hasDerivAt_id' _).const_add 1) (by positivity)).log (by positivity)
  rw [hder.deriv]
  grind

/-- With x = x0(1 − d), the derivative of f with respect to d = Δ/u at d = 0, the limit of large overdrive, is (1 − r)x0/(1 + x0)². -/
theorem mobility_ratio_slope_at_large_overdrive (r x0 : ℝ) (hr : 0 < r) (hx0 : 0 < x0) (hne : 1 + x0 * (1 - 0) ≠ 0) :
    deriv (fun d ↦ (1 + r * (x0 * (1 - d))) / (1 + x0 * (1 - d))) 0 = (1 - r) * x0 / (1 + x0) ^ 2 := by
  have hder : HasDerivAt (fun d ↦ (1 + r * (x0 * (1 - d))) / (1 + x0 * (1 - d))) _ 0 :=
    (((((hasDerivAt_id' _).const_sub 1).const_mul x0).const_mul r).const_add 1).fun_div ((((hasDerivAt_id' _).const_sub 1).const_mul x0).const_add 1) (by positivity)
  rw [hder.deriv]
  ring

/-- At the overdrive given by u/Δ = (2 + x0)/(1 + x0), f lies halfway between the sidewall value 1 and the perimeter-weighted value (1 + r·x0)/(1 + x0). -/
theorem mobility_ratio_halfway_at_bias_crossover (r x0 : ℝ) (hr : 0 < r) (hx0 : 0 < x0)
    (hne : 1 + x0 * (1 - 1 / ((2 + x0) / (1 + x0))) ≠ 0) :
    (1 + r * (x0 * (1 - 1 / ((2 + x0) / (1 + x0))))) / (1 + x0 * (1 - 1 / ((2 + x0) / (1 + x0)))) = (1 + (1 + r * x0) / (1 + x0)) / 2 := by
  grind

end EffectiveHoleMobilityOfAFin
